import Mathlib

/-!
# Cooling of a gas in a round channel

A hot gas flows steadily through a round channel of diameter D whose wall has the uniform temperature tw. The gas has constant density rho, specific heat cp and thermal conductivity kc, and its mean speed is u0. It neither reacts, condenses, deposits solids nor radiates; axial conduction, viscous heating and pressure work are neglected. The Nusselt number N0, formed with D and kc, is constant along the channel. Tm is the bulk temperature (the average weighted by axial velocity) at the distance x from the entry, and dt is the excess of the bulk temperature over tw at the entry. The cooling length is the distance over which the bulk temperature falls to a prescribed value above tw. It is the product of 1/N0, the logarithm of the ratio of entry to exit temperature excess, and a factor containing the flow and gas properties.
-/

open Real

namespace CoolingOfAGasInA

/-- If the excess of the bulk temperature over the wall temperature decays as exp(−4·N0·kc·x/(rho·cp·u0·D²)), the derivative of the enthalpy flow with respect to x equals minus the heat given to the wall per unit length. -/
theorem exponential_bulk_temperature_satisfies_energy_balance (x rho cp u0 D kc N0 tw dt Tm : ℝ) (hx : 0 < x) (hrho : 0 < rho) (hcp : 0 < cp)
    (hu0 : 0 < u0) (hD : 0 < D) (hkc : 0 < kc) (hN0 : 0 < N0) (htw : 0 < tw) (hdt : 0 < dt)
    (eTm : Tm = tw + dt * exp ((-4) * N0 * kc * x / (rho * cp * u0 * D ^ 2))) :
    deriv (fun x ↦ rho * cp * u0 * π * D ^ 2 / 4 * (tw + dt * exp ((-4) * N0 * kc * x / (rho * cp * u0 * D ^ 2)))) x = (-N0) * kc / D * π * D * (Tm - tw) := by
  subst eTm
  have hder : HasDerivAt (fun x ↦ rho * cp * u0 * π * D ^ 2 / 4 * (tw + dt * exp ((-4) * N0 * kc * x / (rho * cp * u0 * D ^ 2)))) _ x :=
    (((((hasDerivAt_id' _).const_mul ((-4) * N0 * kc)).div_const (rho * cp * u0 * D ^ 2)).exp.const_mul dt).const_add tw).const_mul (rho * cp * u0 * π * D ^ 2 / 4)
  rw [hder.deriv]
  field_simp
  ring

/-- The factor u0·D²/(4α) of the cooling length, with the thermal diffusivity α = kc/(rho·cp), equals ṁ·cp/(π·kc), where ṁ = rho·u0·π·D²/4 is the mass flow. -/
theorem cooling_length_factor_in_terms_of_mass_flow (rho cp u0 D kc : ℝ) (hrho : 0 < rho) (hcp : 0 < cp) (hu0 : 0 < u0) (hD : 0 < D)
    (hkc : 0 < kc) :
    u0 * D ^ 2 / (4 * kc / (rho * cp)) = rho * u0 * π * D ^ 2 / 4 * cp / (π * kc) := by
  field_simp

end CoolingOfAGasInA
